import Mathlib

/-!
# One thermal stage of a power transistor under periodic pulses

A power transistor carries rectangular power pulses while its case stays at constant temperature. The heat path from junction to case is a linear Foster network, and one of its stages is considered in the periodic state. The stage has thermal resistance r and time constant s (resistance times thermal capacitance). The power is p during the pulse of width ton and zero during the pause of length toff. Time t counts from the start of a pulse. The stage's contribution to the junction's temperature rise above the case is thon during the pulse and thoff during the pause; it equals a at the start of the pulse and b at its end. The abbreviations are u = exp(−ton/s), w = exp(−toff/s) and v = exp(−(ton + toff)/s).
-/

open Real

namespace OneThermalStageOfAPower

/-- The exponential expression thon for the stage's temperature contribution during the pulse satisfies the stage's heat balance at constant power, s·dthon/dt + thon = r·p. -/
theorem pulse_heating_solves_stage_equation (r p s ton toff t u v b w a thon : ℝ) (hr : 0 < r) (hp : 0 < p) (hs : 0 < s)
    (hton : 0 < ton) (htoff : 0 < toff) (ht : 0 < t) (hne : 1 - v ≠ 0)
    (hne1 : 1 - exp ((-(ton + toff)) / s) ≠ 0) (eu : u = exp ((-ton) / s))
    (ev : v = exp ((-(ton + toff)) / s)) (eb : b = r * p * (1 - u) / (1 - v))
    (ew : w = exp ((-toff) / s)) (ea : a = b * w)
    (ethon : thon = r * p + (a - r * p) * exp ((-t) / s)) :
    s * deriv (fun t ↦ r * p + (r * p * (1 - exp ((-ton) / s)) / (1 - exp ((-(ton + toff)) / s)) * exp ((-toff) / s) - r * p) * exp ((-t) / s)) t + thon = r * p := by
  subst ethon ea ew eb ev eu
  have hder : HasDerivAt (fun t ↦ r * p + (r * p * (1 - exp ((-ton) / s)) / (1 - exp ((-(ton + toff)) / s)) * exp ((-toff) / s) - r * p) * exp ((-t) / s)) _ t :=
    (((hasDerivAt_id' _).fun_neg.div_const s).exp.const_mul (r * p * (1 - exp ((-ton) / s)) / (1 - exp ((-(ton + toff)) / s)) * exp ((-toff) / s) - r * p)).const_add (r * p)
  rw [hder.deriv]
  field_simp
  ring

/-- The exponential decay thoff from the pulse-end value b satisfies the stage's heat balance at zero power, s·dthoff/dt + thoff = 0. -/
theorem pause_cooling_solves_stage_equation (r p s ton toff t u v b thoff : ℝ) (hr : 0 < r) (hp : 0 < p) (hs : 0 < s)
    (hton : 0 < ton) (htoff : 0 < toff) (ht : 0 < t) (hne : 1 - v ≠ 0)
    (hne1 : 1 - exp ((-(ton + toff)) / s) ≠ 0) (eu : u = exp ((-ton) / s))
    (ev : v = exp ((-(ton + toff)) / s)) (eb : b = r * p * (1 - u) / (1 - v))
    (ethoff : thoff = b * exp ((-(t - ton)) / s)) :
    s * deriv (fun t ↦ r * p * (1 - exp ((-ton) / s)) / (1 - exp ((-(ton + toff)) / s)) * exp ((-(t - ton)) / s)) t + thoff = 0 := by
  subst ethoff eb ev eu
  have hder : HasDerivAt (fun t ↦ r * p * (1 - exp ((-ton) / s)) / (1 - exp ((-(ton + toff)) / s)) * exp ((-(t - ton)) / s)) _ t :=
    (((hasDerivAt_id' _).sub_const ton).fun_neg.div_const s).exp.const_mul (r * p * (1 - exp ((-ton) / s)) / (1 - exp ((-(ton + toff)) / s)))
  rw [hder.deriv]
  field_simp
  ring

/-- The difference between the stage's temperature contributions at the end and at the start of the pulse is b − a = r·p·(1 − u)·(1 − w)/(1 − v). -/
theorem stage_peak_to_valley_swing (r p s ton toff u v b w a : ℝ) (hr : 0 < r) (hp : 0 < p) (hs : 0 < s) (hton : 0 < ton)
    (htoff : 0 < toff) (hne : 1 - v ≠ 0) (eu : u = exp ((-ton) / s))
    (ev : v = exp ((-(ton + toff)) / s)) (eb : b = r * p * (1 - u) / (1 - v))
    (ew : w = exp ((-toff) / s)) (ea : a = b * w) :
    b - a = r * p * (1 - u) * (1 - w) / (1 - v) := by
  subst ea ew eb ev eu
  ring

end OneThermalStageOfAPower
